import Mathlib

/-!
# Tapered oxide for a uniform centre-line field in a field-plated trench

A fully depleted, uniformly doped n-type mesa, −aa < x < aa, has vertical walls covered by charge-free oxide, backed by metal plates at zero potential. The structure is planar and mirror-symmetric; y is depth toward the drain. The donor charge density is rho; es and eo are the absolute permittivities of mesa and oxide. The required centre-line potential is Ee·y, with uniform field magnitude Ee.

Treating horizontal slices independently, oxide of horizontal thickness tt gives the centre-line potential rho·aa·(aa/(2es) + tt/eo). Continuing the potential outward from the centre line instead gives ψ_s = Ee·y − rho·x²/(2es) in the mesa and ψ_ox = Ee·y − rho·aa²/(2es) − rho·aa·(x − aa)/eo in the right-hand oxide. These expressions are taken as given.

The taper tf = eo·(Ee·y/(rho·aa) − aa/(2es)) is the oxide thickness where positive; ms = eo·Ee/(rho·aa) is its slope and ys = rho·aa²/(2es·Ee) its starting depth.
-/

open Real

namespace TaperedOxideForAUniformCentre

/-- The taper tf equals the slope ms times the depth measured from ys. -/
theorem taper_is_linear_in_depth (y aa rho es eo Ee ms tf ys : ℝ) (hy : 0 < y) (haa : 0 < aa) (hrho : 0 < rho)
    (hes : 0 < es) (heo : 0 < eo) (hEe : 0 < Ee) (ems : ms = eo * Ee / (rho * aa))
    (etf : tf = eo * (Ee * y / (rho * aa) - aa / (2 * es)))
    (eys : ys = rho * aa ^ 2 / (2 * es * Ee)) :
    tf = ms * (y - ys) := by
  subst eys etf ems
  field_simp

/-- The derivative of the taper with respect to the depth y is the constant ms = eo·Ee/(rho·aa). -/
theorem taper_depth_derivative_eq_slope (y aa rho es eo Ee ms : ℝ) (hy : 0 < y) (haa : 0 < aa) (hrho : 0 < rho) (hes : 0 < es)
    (heo : 0 < eo) (hEe : 0 < Ee) (ems : ms = eo * Ee / (rho * aa)) :
    deriv (fun y ↦ eo * (Ee * y / (rho * aa) - aa / (2 * es))) y = ms := by
  subst ems
  have hder : HasDerivAt (fun y ↦ eo * (Ee * y / (rho * aa) - aa / (2 * es))) _ y :=
    ((((hasDerivAt_id' _).const_mul Ee).div_const (rho * aa)).sub_const (aa / (2 * es))).const_mul eo
  rw [hder.deriv]
  ring

/-- With the oxide thickness set to tf, the centre-line potential of the slice at depth y equals Ee·y. -/
theorem slice_potential_with_taper_is_linear_in_depth (y aa rho es eo Ee tf : ℝ) (hy : 0 < y) (haa : 0 < aa) (hrho : 0 < rho) (hes : 0 < es)
    (heo : 0 < eo) (hEe : 0 < Ee) (etf : tf = eo * (Ee * y / (rho * aa) - aa / (2 * es))) :
    rho * (aa ^ 2 / (2 * es) + aa * tf / eo) = Ee * y := by
  subst etf
  field_simp
  ring

/-- The centre-line potential of a slice rises with the oxide thickness tt at the rate rho·aa/eo. -/
theorem slice_potential_thickness_derivative (aa tt rho es eo : ℝ) (haa : 0 < aa) (htt : 0 < tt) (hrho : 0 < rho) (hes : 0 < es)
    (heo : 0 < eo) :
    deriv (fun tt ↦ rho * aa * (aa / (2 * es) + tt / eo)) tt = rho * aa / eo := by
  have hder : HasDerivAt (fun tt ↦ rho * aa * (aa / (2 * es) + tt / eo)) _ tt :=
    (((hasDerivAt_id' _).div_const eo).const_add (aa / (2 * es))).const_mul (rho * aa)
  rw [hder.deriv]
  ring

/-- At x = 0 the mesa potential ψ_s takes the required value Ee·y. -/
theorem mesa_potential_on_centre_line (y rho es Ee : ℝ) (hy : 0 < y) (hrho : 0 < rho) (hes : 0 < es) (hEe : 0 < Ee) :
    Ee * y - rho * 0 ^ 2 / (2 * es) = Ee * y := by
  ring

/-- The derivative of the mesa potential ψ_s with respect to x is zero at x = 0. -/
theorem horizontal_field_vanishes_on_centre_line (y rho es Ee : ℝ) (hy : 0 < y) (hrho : 0 < rho) (hes : 0 < es) (hEe : 0 < Ee) :
    deriv (fun x ↦ Ee * y - rho * x ^ 2 / (2 * es)) 0 = 0 := by
  have hder : HasDerivAt (fun x ↦ Ee * y - rho * x ^ 2 / (2 * es)) _ 0 :=
    ((((hasDerivAt_id' _).fun_pow 2).const_mul rho).div_const (2 * es)).const_sub (Ee * y)
  rw [hder.deriv]
  ring

/-- The mesa potential ψ_s and the oxide potential ψ_ox agree at the wall x = aa. -/
theorem potential_continuous_at_wall (y aa rho es eo Ee : ℝ) (hy : 0 < y) (haa : 0 < aa) (hrho : 0 < rho) (hes : 0 < es)
    (heo : 0 < eo) (hEe : 0 < Ee) :
    Ee * y - rho * aa ^ 2 / (2 * es) = Ee * y - rho * aa ^ 2 / (2 * es) - rho * aa * (aa - aa) / eo := by
  ring

/-- The value of es·∂ψ_s/∂x at the wall equals eo·∂ψ_ox/∂x at any x > 0. The horizontal displacement in the oxide is thus the same as on the mesa side of the wall. -/
theorem horizontal_displacement_at_wall_matches_oxide (x y aa rho es eo Ee : ℝ) (hx : 0 < x) (hy : 0 < y) (haa : 0 < aa) (hrho : 0 < rho)
    (hes : 0 < es) (heo : 0 < eo) (hEe : 0 < Ee) :
    es * deriv (fun x ↦ Ee * y - rho * x ^ 2 / (2 * es)) aa = eo * deriv (fun x ↦ Ee * y - rho * aa ^ 2 / (2 * es) - rho * aa * (x - aa) / eo) x := by
  have hder1 : HasDerivAt (fun x ↦ Ee * y - rho * x ^ 2 / (2 * es)) _ aa :=
    ((((hasDerivAt_id' _).fun_pow 2).const_mul rho).div_const (2 * es)).const_sub (Ee * y)
  have hder2 : HasDerivAt (fun x ↦ Ee * y - rho * aa ^ 2 / (2 * es) - rho * aa * (x - aa) / eo) _ x :=
    ((((hasDerivAt_id' _).sub_const aa).const_mul (rho * aa)).div_const eo).const_sub (Ee * y - rho * aa ^ 2 / (2 * es))
  rw [hder1.deriv, hder2.deriv]
  field_simp
  ring

/-- The oxide potential ψ_ox is zero at the plate position x = aa + tf. -/
theorem oxide_potential_vanishes_at_plate (y aa rho es eo Ee tf : ℝ) (hy : 0 < y) (haa : 0 < aa) (hrho : 0 < rho) (hes : 0 < es)
    (heo : 0 < eo) (hEe : 0 < Ee) (etf : tf = eo * (Ee * y / (rho * aa) - aa / (2 * es))) :
    Ee * y - rho * aa ^ 2 / (2 * es) - rho * aa * (aa + tf - aa) / eo = 0 := by
  subst etf
  field_simp
  ring

/-- The derivative of the oxide potential ψ_ox along (ms, 1), the tangent direction of the plate in the (x, y) plane, is zero. -/
theorem oxide_field_has_no_component_along_plate (x y aa rho es eo Ee ms : ℝ) (hx : 0 < x) (hy : 0 < y) (haa : 0 < aa) (hrho : 0 < rho)
    (hes : 0 < es) (heo : 0 < eo) (hEe : 0 < Ee) (ems : ms = eo * Ee / (rho * aa)) :
    ms * deriv (fun x ↦ Ee * y - rho * aa ^ 2 / (2 * es) - rho * aa * (x - aa) / eo) x + deriv (fun y ↦ Ee * y - rho * aa ^ 2 / (2 * es) - rho * aa * (x - aa) / eo) y = 0 := by
  subst ems
  have hder1 : HasDerivAt (fun x ↦ Ee * y - rho * aa ^ 2 / (2 * es) - rho * aa * (x - aa) / eo) _ x :=
    ((((hasDerivAt_id' _).sub_const aa).const_mul (rho * aa)).div_const eo).const_sub (Ee * y - rho * aa ^ 2 / (2 * es))
  have hder2 : HasDerivAt (fun y ↦ Ee * y - rho * aa ^ 2 / (2 * es) - rho * aa * (x - aa) / eo) _ y :=
    (((hasDerivAt_id' _).const_mul Ee).sub_const (rho * aa ^ 2 / (2 * es))).sub_const (rho * aa * (x - aa) / eo)
  rw [hder1.deriv, hder2.deriv]
  field_simp
  ring

/-- For x > 0, the mesa potential ψ_s is zero on the parabola y = rho·x²/(2es·Ee). -/
theorem mesa_potential_vanishes_on_parabola (x rho es Ee : ℝ) (hx : 0 < x) (hrho : 0 < rho) (hes : 0 < es) (hEe : 0 < Ee) :
    Ee * (rho * x ^ 2 / (2 * es * Ee)) - rho * x ^ 2 / (2 * es) = 0 := by
  field_simp
  ring

/-- The potential at the wall, Ee·y − rho·aa²/(2es), is zero at the depth y = ys where the taper starts. -/
theorem wall_potential_vanishes_at_taper_start (aa rho es Ee ys : ℝ) (haa : 0 < aa) (hrho : 0 < rho) (hes : 0 < es) (hEe : 0 < Ee)
    (eys : ys = rho * aa ^ 2 / (2 * es * Ee)) :
    Ee * ys - rho * aa ^ 2 / (2 * es) = 0 := by
  subst eys
  field_simp
  ring

end TaperedOxideForAUniformCentre
